import Mathlib

/-!
# Moment identities for the saturation currents of a two-barrier contact

A metal contact on n-type silicon is a mosaic of areas with a high and a low barrier. The areas do not interact and share the same junction voltage. Transport is thermionic with the same Richardson constant A* in both kinds of area, and the barriers depend on neither temperature nor bias.

The low-barrier areas cover the fraction f of the contact. At a reference temperature T₁, x = exp(−E_high/kT₁) and y = exp(−E_low/kT₁) are the Boltzmann factors of the high and the low barrier, with the barriers E_high and E_low as energies. The reduced currents q1, q2 and q3 are the values of J_s/(A*T²) at the temperatures T = T₁, T₁/2 and T₁/3, where J_s is the saturation current density referred to the total contact area. They are the first three area-weighted moments of the Boltzmann factor at T₁.
-/

open Real

namespace MomentIdentitiesForTheSaturationCurrents

/-- The reduced current at T₁/2 minus the square of the one at T₁ equals the product of the two area fractions and the squared difference of the Boltzmann factors. -/
theorem second_reduced_current_sub_first_sq (x y f q1 q2 : ℝ) (hx : 0 < x) (hy : 0 < y) (hf : 0 < f) (eq1 : q1 = (1 - f) * x + f * y)
    (eq2 : q2 = (1 - f) * x ^ 2 + f * y ^ 2) :
    q2 - q1 ^ 2 = f * (1 - f) * (y - x) ^ 2 := by
  subst eq2 eq1
  ring

/-- The reduced current at T₁/3 minus the product of those at T₁ and T₁/2 equals the product of the two area fractions, the sum of the Boltzmann factors and their squared difference. -/
theorem third_reduced_current_sub_first_mul_second (x y f q1 q2 q3 : ℝ) (hx : 0 < x) (hy : 0 < y) (hf : 0 < f)
    (eq1 : q1 = (1 - f) * x + f * y) (eq2 : q2 = (1 - f) * x ^ 2 + f * y ^ 2)
    (eq3 : q3 = (1 - f) * x ^ 3 + f * y ^ 3) :
    q3 - q1 * q2 = f * (1 - f) * (x + y) * (y - x) ^ 2 := by
  subst eq3 eq2 eq1
  ring

/-- The product of the reduced currents at T₁ and T₁/3 minus the square of the one at T₁/2 equals the product of the two area fractions, the two Boltzmann factors and their squared difference. -/
theorem first_mul_third_reduced_current_sub_second_sq (x y f q1 q2 q3 : ℝ) (hx : 0 < x) (hy : 0 < y) (hf : 0 < f)
    (eq1 : q1 = (1 - f) * x + f * y) (eq2 : q2 = (1 - f) * x ^ 2 + f * y ^ 2)
    (eq3 : q3 = (1 - f) * x ^ 3 + f * y ^ 3) :
    q1 * q3 - q2 ^ 2 = f * (1 - f) * x * y * (y - x) ^ 2 := by
  subst eq3 eq2 eq1
  ring

end MomentIdentitiesForTheSaturationCurrents
